import Mathlib

/-!
# Maxwell–Wagner relaxation in a two-layer capacitor

A planar capacitor holds two uniform, slightly conducting dielectric layers, initially uncharged. Layer 1 touches the positive electrode, layer 2 the grounded one. At time zero the voltage steps from 0 to U and is then held. Fields are quasi-static and count as positive from layer 1 to layer 2.

For layers 1 and 2, e1 and e2 are the absolute permittivities, g1 and g2 the conductivities, and d1 and d2 the thicknesses. E1i and E2i are the fields just after the step, E1f and E2f the final steady fields. The time constant of the relaxation is tau. Qr is the relaxation charge per area, which the source supplies after the step in addition to the steady leakage.

Abbreviations: AA = e1·d2 + e2·d1, BB = g1·d2 + g2·d1, DD = g1·e2 − g2·e1.
-/

open Real

namespace MaxwellWagnerRelaxationInATwo

/-- In layer 1, the field just after the step minus the final field equals U·d2·DD/(AA·BB). -/
theorem layer_one_initial_minus_final_field (e1 e2 g1 g2 d1 d2 U AA BB DD E1f E1i : ℝ) (he1 : 0 < e1) (he2 : 0 < e2) (hg1 : 0 < g1)
    (hg2 : 0 < g2) (hd1 : 0 < d1) (hd2 : 0 < d2) (hU : 0 < U) (eAA : AA = e1 * d2 + e2 * d1)
    (eBB : BB = g1 * d2 + g2 * d1) (eDD : DD = g1 * e2 - g2 * e1) (eE1f : E1f = g2 * U / BB)
    (eE1i : E1i = e2 * U / AA) :
    E1i - E1f = U * d2 * DD / (AA * BB) := by
  subst eE1i eE1f eDD eBB eAA
  field_simp
  ring

/-- In layer 2, the field just after the step minus the final field equals −U·d1·DD/(AA·BB). -/
theorem layer_two_initial_minus_final_field (e1 e2 g1 g2 d1 d2 U AA BB DD E2f E2i : ℝ) (he1 : 0 < e1) (he2 : 0 < e2) (hg1 : 0 < g1)
    (hg2 : 0 < g2) (hd1 : 0 < d1) (hd2 : 0 < d2) (hU : 0 < U) (eAA : AA = e1 * d2 + e2 * d1)
    (eBB : BB = g1 * d2 + g2 * d1) (eDD : DD = g1 * e2 - g2 * e1) (eE2f : E2f = g1 * U / BB)
    (eE2i : E2i = e1 * U / AA) :
    E2i - E2f = (-U) * d1 * DD / (AA * BB) := by
  subst eE2i eE2f eDD eBB eAA
  field_simp
  ring

/-- The time constant AA/BB equals the sum of the two layer capacitances per area divided by the sum of the two layer conductances per area. -/
theorem time_constant_eq_capacitance_sum_div_conductance_sum (e1 e2 g1 g2 d1 d2 AA BB tau : ℝ) (he1 : 0 < e1) (he2 : 0 < e2) (hg1 : 0 < g1)
    (hg2 : 0 < g2) (hd1 : 0 < d1) (hd2 : 0 < d2) (eAA : AA = e1 * d2 + e2 * d1)
    (eBB : BB = g1 * d2 + g2 * d1) (etau : tau = AA / BB) :
    tau = (e1 / d1 + e2 / d2) / (g1 / d1 + g2 / d2) := by
  subst etau eBB eAA
  field_simp

/-- The ratio of the relaxation charge Qr to the prompt charge per area e1·E1i, delivered during the step, equals d1·d2·DD²/(e1·e2·BB²). -/
theorem relaxation_charge_div_prompt_charge (e1 e2 g1 g2 d1 d2 U BB DD AA E1i Qr : ℝ) (he1 : 0 < e1) (he2 : 0 < e2) (hg1 : 0 < g1)
    (hg2 : 0 < g2) (hd1 : 0 < d1) (hd2 : 0 < d2) (hU : 0 < U) (eBB : BB = g1 * d2 + g2 * d1)
    (eDD : DD = g1 * e2 - g2 * e1) (eAA : AA = e1 * d2 + e2 * d1) (eE1i : E1i = e2 * U / AA)
    (eQr : Qr = U * d1 * d2 * DD ^ 2 / (AA * BB ^ 2)) :
    Qr / (e1 * E1i) = d1 * d2 * DD ^ 2 / (e1 * e2 * BB ^ 2) := by
  subst eQr eE1i eAA eDD eBB
  field_simp

end MaxwellWagnerRelaxationInATwo
